import Mathlib

/-!
# Two algebraic steps in Sack's expansion of a power of a distance

Two points lie at distances r< and r> from an origin, with ratio t = r</r> < 1, separation r₁₂, and x the cosine of the angle between them. For real n, (r₁₂/r>)ⁿ = (1 − 2tx + t²)^(n/2) is expanded in Legendre polynomials Pₗ(x) of degree l. The coefficient of Pₗ is a series in the powers t^(l+2k), with k = 0, 1, 2, … the summation index. The radial operator d²/dt² + (2/t) d/dt − l(l+1)/t² turns t^(l+2k) into t^(l+2k−2) times (l+2k)(l+2k+1) − l(l+1). The first theorem treats l and k as real numbers.

For n = −6, f0 is the dimensionless l = 0 coefficient, the angular average of (r>/r₁₂)⁶. Its value from Sack's formula, (1 + t²)/(1 − t²)⁴, is taken as a premise. Direct integration over x gives ((1+t)⁴ − (1−t)⁴)/(8t(1 − t²)⁴).
-/

open Real

namespace TwoAlgebraicStepsInSackS

/-- For k > 0, the factor (l+2k)(l+2k+1) − l(l+1) that the radial operator produces on t^(l+2k) equals 4k(k + l + 1/2). -/
theorem radial_operator_factor_eq_product (l k : ℝ) (hk : 0 < k) :
    (l + 2 * k) * (l + 2 * k + 1) - l * (l + 1) = 4 * k * (k + l + 1 / 2) := by
  ring

/-- For t > 0 and non-zero denominators, the expression ((1+t)⁴ − (1−t)⁴)/(8t(1 − t²)⁴) from direct integration equals f0 = (1 + t²)/(1 − t²)⁴, the l = 0 coefficient of the inverse sixth power. -/
theorem inverse_sixth_power_integrated_expression_eq_closed_form (t f0 : ℝ) (ht : 0 < t) (hne : (1 - t ^ 2) ^ 4 ≠ 0) (hne1 : 8 * t * (1 - t ^ 2) ^ 4 ≠ 0)
    (ef0 : f0 = (1 + t ^ 2) / (1 - t ^ 2) ^ 4) :
    ((1 + t) ^ 4 - (1 - t) ^ 4) / (8 * t * (1 - t ^ 2) ^ 4) = f0 := by
  subst ef0
  field_simp
  ring

end TwoAlgebraicStepsInSackS
